import Mathlib

/-!
# Tetrahedron energies of the nearest-neighbour fcc Ising antiferromagnet

Spins sᵢ = ±1 occupy a rigid periodic fcc lattice with energy H = J Σ sᵢsⱼ − h Σ sᵢ, where each nearest-neighbour bond is counted once. The lattice decomposes into tetrahedra of mutual nearest neighbours, each site belonging to eight and each bond to two. The four spins of a tetrahedron have a sum S of 0, ±2 or ±4. The energy per site is then the mean, over all tetrahedra, of e_S = J(S² − 4)/2 − hS/4. Thus e_S is the energy per site when every tetrahedron has spin sum S.

In the theorems, Js is the antiferromagnetic coupling J and hs is the field h in energy units, both taken positive. Sv is the spin sum S, treated as a real number, and eS is e_S, whose formula is taken as given.
-/

open Real

namespace TetrahedronEnergiesOfTheNearestNeighbour

/-- At spin sum S = 4, where all spins are up, the energy per site e_S equals 6J − h. -/
theorem all_up_energy_per_site (Js hs : ℝ) (hJs : 0 < Js) (hhs : 0 < hs) :
    Js * (4 ^ 2 - 4) / 2 - hs * 4 / 4 = 6 * Js - hs := by
  ring

/-- Raising the tetrahedron spin sum from S to S + 2 changes the energy per site e_S by 2J(S + 1) − h/2. -/
theorem energy_change_on_raising_spin_sum_by_two (Js hs Sv eS : ℝ) (hJs : 0 < Js) (hhs : 0 < hs)
    (eeS : eS = Js * (Sv ^ 2 - 4) / 2 - hs * Sv / 4) :
    Js * ((Sv + 2) ^ 2 - 4) / 2 - hs * (Sv + 2) / 4 - eS = 2 * Js * (Sv + 1) - hs / 2 := by
  subst eeS
  ring

end TetrahedronEnergiesOfTheNearestNeighbour
